import Mathlib

/-!
# Scattering of an etching ion in a repulsive 1/r⁴ potential

In ion-enhanced etching, an ion of mass M₁ and kinetic energy en strikes a surface atom of mass M at rest. The collision is classical and elastic, with impact parameter bb and repulsive potential V = kk/r⁴. With the mass ratio mu = M/(M₁ + M), the energy of relative motion is mu·en.

In distant collisions the path is nearly straight, and the centre-of-mass deflection is approximately −1/(2·mu·en) times the bb-derivative of the integral of V along the path. This integral is taken as given: π·kk/(2·bb³).

For the full orbit, β = bb/ℓ is the impact parameter in units of ℓ = (kk/(mu·en))^(1/4), and w = (bb/r₀)², where r₀ is the distance of closest approach. The turning-point condition is w + w²/β⁴ = 1. The parameter pp = √(1 − w) runs from 1 (head-on) to 0 (distant).
-/

open Real

namespace ScatteringOfAnEtchingIonIn

/-- For positive en, bb, kk and mu, minus the derivative of π·kk/(2·bb³) with respect to the impact parameter bb, divided by 2·mu·en, equals 3π·kk/(4·mu·en·bb⁴). This is the deflection angle in the straight-path approximation. -/
theorem straight_path_deflection_from_path_integral (en bb kk mu : ℝ) (hen : 0 < en) (hbb : 0 < bb) (hkk : 0 < kk) (hmu : 0 < mu) :
    (-deriv (fun bb ↦ π * kk / (2 * bb ^ 3)) bb) / (2 * mu * en) = 3 * π * kk / (4 * mu * en * bb ^ 4) := by
  have hder : HasDerivAt (fun bb ↦ π * kk / (2 * bb ^ 3)) _ bb :=
    (hasDerivAt_const _ (π * kk)).fun_div (((hasDerivAt_id' _).fun_pow 3).const_mul 2) (by positivity)
  rw [hder.deriv]
  field_simp
  ring

/-- For pp > 0, the values w = 1 − pp² and β² = (1 − pp²)/pp satisfy the turning-point condition w + w²/β⁴ = 1, provided β⁴ is nonzero. -/
theorem parametrization_satisfies_turning_point_condition (pp : ℝ) (hpp : 0 < pp) (hne : ((1 - pp ^ 2) / pp) ^ 2 ≠ 0) :
    1 - pp ^ 2 + (1 - pp ^ 2) ^ 2 / ((1 - pp ^ 2) / pp) ^ 2 = 1 := by
  grind

end ScatteringOfAnEtchingIonIn
